import Mathlib

/-!
# Chlorine coverage and gate oxide loss under a microtrench

Polysilicon of thickness h on gate oxide is etched in a model Cl₂ plasma until the open area clears. A microtrench foot receives gs times the open-area ion flux J, but the same chlorine atom flux Γ. Chlorine sticks on free sites with probability s; an ion striking a covered site removes Y silicon atoms, each carrying n chlorine atoms. With aa = sΓ and bb = nYJ, the steady open-area coverage q obeys aa·(1−q) = bb·q. The polysilicon rate is proportional to ion flux times coverage; its foot-to-open-area ratio is the polysilicon factor ms. The oxide rate is proportional to ion flux alone, so the oxide factor is gs. With es = (ms−1)(1−q)/q, the oxide loss at the foot is L = L₀/(1−es), where L₀ = (ms−1)h/S assumes equal factors and S is the open-area polysilicon-to-oxide selectivity.
-/

open Real

namespace ChlorineCoverageAndGateOxideLoss

/-- At the steady open-area coverage aa/(aa+bb), the ratio of free to covered sites is bb/aa. -/
theorem free_to_covered_ratio_in_open_area (aa bb : ℝ) (haa : 0 < aa) (hbb : 0 < bb) :
    (1 - aa / (aa + bb)) / (aa / (aa + bb)) = bb / aa := by
  field_simp
  ring

/-- With q = aa/(aa+bb), the foot coverage θ_f = q/(q + gs·(1−q)) satisfies the chlorine balance at gs times the ion flux, aa·(1−θ_f) = gs·bb·θ_f, provided its denominator is nonzero. -/
theorem foot_coverage_satisfies_chlorine_balance (gs aa bb : ℝ) (hgs : 0 < gs) (haa : 0 < aa) (hbb : 0 < bb)
    (hne : aa / (aa + bb) + gs * (1 - aa / (aa + bb)) ≠ 0) :
    aa * (1 - aa / (aa + bb) / (aa / (aa + bb) + gs * (1 - aa / (aa + bb)))) = gs * bb * (aa / (aa + bb)) / (aa / (aa + bb) + gs * (1 - aa / (aa + bb))) := by
  grind

/-- The reciprocal of the polysilicon factor gs/(q + gs·(1−q)) equals q/gs + 1 − q. -/
theorem reciprocal_of_polysilicon_factor (gs q : ℝ) (hgs : 0 < gs) (hq : 0 < q) :
    (q + gs * (1 - q)) / gs = q / gs + 1 - q := by
  field_simp
  ring

/-- The denominator q + gs·(1−q) of the polysilicon factor equals 1 + (gs−1)(1−q). -/
theorem polysilicon_factor_denominator_eq_one_add (gs q : ℝ) (hgs : 0 < gs) (hq : 0 < q) :
    q + gs * (1 - q) = 1 + (gs - 1) * (1 - q) := by
  ring

/-- The expression ms·q/(1 − ms·(1−q)) for the oxide factor equals ms/(1−es), where es = (ms−1)(1−q)/q and both denominators are nonzero. -/
theorem oxide_factor_two_forms_agree (q ms : ℝ) (hq : 0 < q) (hms : 0 < ms) (hne : 1 - ms * (1 - q) ≠ 0)
    (hne1 : 1 - (ms - 1) * (1 - q) / q ≠ 0) :
    ms * q / (1 - ms * (1 - q)) = ms / (1 - (ms - 1) * (1 - q) / q) := by
  grind

/-- Substituting gs = ms/(1−es), with es = (ms−1)(1−q)/q, into the polysilicon factor gs/(q + gs·(1−q)) returns ms, provided the denominators are nonzero. -/
theorem oxide_factor_reproduces_polysilicon_factor (q ms : ℝ) (hq : 0 < q) (hms : 0 < ms)
    (hne : q + ms / (1 - (ms - 1) * (1 - q) / q) * (1 - q) ≠ 0)
    (hne1 : 1 - (ms - 1) * (1 - q) / q ≠ 0) :
    ms / (1 - (ms - 1) * (1 - q) / q) / (q + ms / (1 - (ms - 1) * (1 - q) / q) * (1 - q)) = ms := by
  grind

/-- For a positive polysilicon factor ms other than 1, the parameter es = (ms−1)(1−q)/q equals 1 at the coverage q = 1 − 1/ms. -/
theorem correction_parameter_eq_one_at_limiting_coverage (ms : ℝ) (hms : 0 < ms) (hne : 1 - 1 / ms ≠ 0) :
    (ms - 1) * (1 - (1 - 1 / ms)) / (1 - 1 / ms) = 1 := by
  grind

/-- For positive es other than 1, the ratio of the first-order oxide loss 1 + es to the full model loss 1/(1−es), both in units of L₀, is 1 − es². -/
theorem first_order_to_full_loss_ratio (es : ℝ) (hes : 0 < es) (hne : 1 / (1 - es) ≠ 0) (hne1 : 1 - es ≠ 0) :
    (1 + es) / (1 / (1 - es)) = 1 - es ^ 2 := by
  field_simp
  ring

end ChlorineCoverageAndGateOxideLoss
